import Mathlib

/-!
# Plane-wave cutoff error of the RPA correlation energy

The direct random-phase approximation (RPA) correlation energy in a periodic box of volume Vol is computed with momentum transfers of magnitude K restricted to K ≤ G, at cutoff energy E = G²/2 (Hartree atomic units). The premises are a determinant reference with positive transition energies, occupied orbitals of bounded wave number, free-electron states above that bound, and complete sums over unoccupied states. Two results are taken as given. At large G the energy exceeds its limit Einf by the leading error 4·nsq/(3G³) = As·E^(−3/2), where nsq = ∫n²d³r, n is the electron density and As = (√2/3)·nsq. Second-order exchange subtracts the squared spin densities from n² in this integrand. Eone and Etwo are two cutoff energies, nup and ndn are the spin densities at a point, and x is the total density at a point of an unpolarised system.
-/

open Real

namespace PlaneWaveCutoffErrorOfThe

/-- For the free-electron energy T = K²/2, the expression π/(4T³), taken as the value of the frequency integral of 1/(ω² + T²)² from 0 to ∞, equals 2π/K⁶. -/
theorem frequency_integral_value_in_terms_of_momentum_transfer (K : ℝ) (hK : 0 < K) :
    π / (4 * (K ^ 2 / 2) ^ 3) = 2 * π / K ^ 6 := by
  ring

/-- With the number of plane waves in the cutoff sphere taken as N = Vol·G³/(6π²), the expression 2·Vol·nsq/(9π²N) equals the leading cutoff error 4·nsq/(3G³). -/
theorem leading_error_in_terms_of_plane_wave_count (G Vol nsq : ℝ) (hG : 0 < G) (hVol : 0 < Vol) (hnsq : 0 < nsq) :
    2 * Vol * nsq / (9 * π ^ 2 * (Vol * G ^ 3 / (6 * π ^ 2))) = 4 * nsq / (3 * G ^ 3) := by
  field_simp
  ring

/-- If the energy at cutoff E is exactly Einf + As·E^(−3/2), weighting it by E^(3/2) and subtracting the value at Eone from that at Etwo gives Einf·(Etwo^(3/2) − Eone^(3/2)), in which As no longer appears. The identity is stated for positive Einf, As, Eone and Etwo. -/
theorem two_cutoff_combination_eliminates_error_coefficient (Einf As Eone Etwo : ℝ) (hEinf : 0 < Einf) (hAs : 0 < As) (hEone : 0 < Eone)
    (hEtwo : 0 < Etwo) :
    (√Etwo) ^ 3 * (Einf + As * (1 / (√Etwo) ^ 3)) - (√Eone) ^ 3 * (Einf + As * (1 / (√Eone) ^ 3)) = Einf * ((√Etwo) ^ 3 - (√Eone) ^ 3) := by
  field_simp
  ring

/-- Subtracting the exchange part (√2/3)·(nup² + ndn²) from the direct integrand (√2/3)·(nup + ndn)² of the error coefficient leaves (2√2/3)·nup·ndn. -/
theorem error_integrand_with_exchange_is_spin_density_product (nup ndn : ℝ) (hnup : 0 < nup) (hndn : 0 < ndn) :
    √2 / 3 * ((nup + ndn) ^ 2 - nup ^ 2 - ndn ^ 2) = 2 * √2 / 3 * nup * ndn := by
  ring

/-- When both spin densities equal x/2, the integrand of the error coefficient with second-order exchange, (2√2/3)·(x/2)·(x/2), is half the direct RPA integrand (√2/3)·x². -/
theorem exchange_halves_unpolarised_error_integrand (x : ℝ) (hx : 0 < x) :
    2 * √2 / 3 * (x / 2) * (x / 2) = √2 / 3 * x ^ 2 / 2 := by
  ring

end PlaneWaveCutoffErrorOfThe
